import Mathlib

/-!
# Frenkel pairs in AgCl: derivatives of logarithmic defect concentrations

A Frenkel pair in AgCl is a cation vacancy and an interstitial silver ion. The defects are dilute and in equilibrium. Their concentrations per cation site have the product m, and the vacancies outnumber the interstitials by the concentration cd of divalent dopant cations. In the undoped crystal both concentrations equal a constant times exp(−g/(2t)), where t is the thermal energy kT and g the Gibbs energy of forming a pair. In the first theorem g = hh − t·ss + w, with the formation enthalpy hh at zero pressure, the formation entropy ss in units of k, and the work w that pressure adds to g. In the third, p is the pressure, v the formation volume of a pair, taken as constant, and b the constant isothermal bulk modulus, so that the crystal volume varies as exp(−p/b).
-/

open Real

namespace FrenkelPairsInAgclDerivativesOf

/-- In the undoped crystal, the derivative of the logarithm of the pair concentration with respect to the thermal energy t, at fixed pressure work w, is the formation enthalpy hh + w divided by 2t². -/
theorem deriv_log_pair_concentration_wrt_thermal_energy (t hh ss w : ℝ) (ht : 0 < t) (hhh : 0 < hh) (hss : 0 < ss) (hw : 0 < w) :
    deriv (fun t ↦ (-(hh - t * ss + w)) / (2 * t)) t = (hh + w) / (2 * t ^ 2) := by
  have hder : HasDerivAt (fun t ↦ (-(hh - t * ss + w)) / (2 * t)) _ t :=
    ((((hasDerivAt_id' _).mul_const ss).const_sub hh).add_const w).fun_neg.fun_div ((hasDerivAt_id' _).const_mul 2) (by positivity)
  rw [hder.deriv]
  ring

/-- At fixed dopant concentration, the derivative of the logarithm of the vacancy concentration with respect to the product m is the interstitial concentration divided by m times the sum of the vacancy and interstitial concentrations. -/
theorem deriv_log_vacancy_concentration_wrt_concentration_product (cd m : ℝ) (hcd : 0 < cd) (hm : 0 < m) :
    deriv (fun m ↦ log (√(m + cd ^ 2 / 4) + cd / 2)) m = (√(m + cd ^ 2 / 4) - cd / 2) / (2 * m * √(m + cd ^ 2 / 4)) := by
  have hder : HasDerivAt (fun m ↦ log (√(m + cd ^ 2 / 4) + cd / 2)) _ m :=
    ((((hasDerivAt_id' _).add_const (cd ^ 2 / 4)).sqrt (by positivity)).add_const (cd / 2)).log (by positivity)
  rw [hder.deriv]
  grind

/-- In the undoped crystal, the derivative of the logarithm of the number of defects per unit volume with respect to pressure is −v/(2t) + 1/b. -/
theorem deriv_log_defect_number_density_wrt_pressure (p v t b : ℝ) (hp : 0 < p) (hv : 0 < v) (ht : 0 < t) (hb : 0 < b) :
    deriv (fun p ↦ (-v) * p / (2 * t) + p / b) p = (-v) / (2 * t) + 1 / b := by
  have hder : HasDerivAt (fun p ↦ (-v) * p / (2 * t) + p / b) _ p :=
    (((hasDerivAt_id' _).const_mul (-v)).div_const (2 * t)).fun_add ((hasDerivAt_id' _).div_const b)
  rw [hder.deriv]
  ring

end FrenkelPairsInAgclDerivativesOf
